import Mathlib

/-!
# Oxide thickness in the rigid-pad density model of polishing

An oxide film over metal lines is polished. Heights are measured from the line tops. Raised areas start at height z0, recessed areas at z0 − hs, so hs is the initial step. The effective density (raised fraction of the surface) is r for a single region, and ra and rb for two compared regions. The blanket removal q is the height a flat film would have lost so far.

Every region carries the same mean pressure, the pad touches only raised areas while a step remains, and removal rate is proportional to contact pressure (Preston's law). Until q = r·hs, raised areas have therefore fallen by q/r, and the remaining step is hs − q/r. A region's mean surface level is z0 − hs + r·hs − q, which is also the height of its flat surface once the step has gone.
-/

open Real

namespace OxideThicknessInTheRigidPad

/-- For two flat regions of effective densities ra and rb, the height difference (z0 − hs + rb·hs − q) − (z0 − hs + ra·hs − q) has zero derivative with respect to the blanket removal q. -/
theorem flat_height_difference_has_zero_derivative (q ra rb hs z0 : ℝ) (hq : 0 < q) (hra : 0 < ra) (hrb : 0 < rb) (hhs : 0 < hs)
    (hz0 : 0 < z0) :
    deriv (fun q ↦ z0 - hs + rb * hs - q - (z0 - hs + ra * hs - q)) q = 0 := by
  have hder : HasDerivAt (fun q ↦ z0 - hs + rb * hs - q - (z0 - hs + ra * hs - q)) _ q :=
    ((hasDerivAt_id' _).const_sub (z0 - hs + rb * hs)).fun_sub ((hasDerivAt_id' _).const_sub (z0 - hs + ra * hs))
  rw [hder.deriv]
  ring

/-- For a region that still has a step, the mean level z0 − hs + r·hs − q plus (1 − r) times the remaining step hs − q/r equals the height z0 − q/r of the raised surface. -/
theorem mean_level_plus_excess_eq_raised_height (q r hs z0 : ℝ) (hq : 0 < q) (hr : 0 < r) (hhs : 0 < hs) (hz0 : 0 < z0) :
    z0 - hs + r * hs - q + (1 - r) * (hs - q / r) = z0 - q / r := by
  field_simp
  ring

end OxideThicknessInTheRigidPad
